import Mathlib

/-!
# Centre-of-mass and relative coordinates for two electrons in a circular dot

Two electrons of equal effective mass move in the plane of a circular quantum dot with a harmonic trap. Their kinetic energy and the sum of their squared positions are split into a centre-of-mass part and a relative part. The identities are written for one Cartesian component in the plane.

M is the effective mass of a single electron and is taken to be positive. P is the component of the total momentum, and p is half the difference of the two electrons' momentum components, first minus second, so the electrons have momenta P/2 + p and P/2 − p. The coordinates of the first and second electron along the chosen axis, measured from the dot centre, are a and b.
-/

open Real

namespace CentreOfMassAndRelativeCoordinates

/-- Along one axis, the kinetic energy of two electrons of mass M is the sum of a centre-of-mass term P²/(4M) and a relative term p²/M. -/
theorem kinetic_energy_eq_center_of_mass_add_relative (M P p : ℝ) (hM : 0 < M) :
    (P / 2 + p) ^ 2 / (2 * M) + (P / 2 - p) ^ 2 / (2 * M) = P ^ 2 / (4 * M) + p ^ 2 / M := by
  ring

/-- Along one axis, the sum of the squared electron coordinates equals twice the square of the centre-of-mass coordinate plus half the square of the relative coordinate a − b. -/
theorem sum_sq_positions_eq_center_of_mass_add_relative (a b : ℝ) :
    a ^ 2 + b ^ 2 = 2 * ((a + b) / 2) ^ 2 + (a - b) ^ 2 / 2 := by
  ring

end CentreOfMassAndRelativeCoordinates
